import Mathlib

/-!
# Disorder scattering and mobility at the opening of a second subband

A two-dimensional electron gas at zero temperature scatters off unscreened short-range disorder according to Fermi's golden rule. The mean squared matrix element between subbands i and j is Hᵢⱼ divided by the sample area; a denotes Hᵢⱼ, ms the effective mass, hb is ħ, and en the energy above the final subband's edge. The mobility is proportional to the density-weighted mean of the lifetimes τᵢ, with 1/τᵢ proportional to ΣⱼHᵢⱼ over open subbands.

For a flat hard-wall well of width L and uniform disorder strength W₀, the values H₁₁ = H₂₂ = 3/2 and H₁₂ = 1, in units of W₀/L, are taken as given. Here nt is the threshold density at which subband 2 opens and n2 is that subband's density, so subband 1 holds nt + n2.

In an InGaN channel, each cation site holds In with probability x, otherwise Ga.
-/

open Real

namespace DisorderScatteringAndMobilityAtThe

/-- The golden-rule factor 2π·a/hb times the density of states per spin and area, the derivative of 2·ms·en/(4π·hb²) with respect to en, equals ms·a/hb³. This scattering rate is independent of the energy en above the subband edge. -/
theorem golden_rule_rate_from_density_of_states (a ms hb en : ℝ) (ha : 0 < a) (hms : 0 < ms) (hhb : 0 < hb) (hen : 0 < en) :
    2 * π / hb * a * deriv (fun en ↦ 2 * ms * en / hb ^ 2 / (4 * π)) en = ms * a / hb ^ 3 := by
  have hder : HasDerivAt (fun en ↦ 2 * ms * en / hb ^ 2 / (4 * π)) _ en :=
    (((hasDerivAt_id' _).const_mul (2 * ms)).div_const (hb ^ 2)).div_const (4 * π)
  rw [hder.deriv]
  field_simp
  ring

/-- In the flat well with two occupied subbands, the density-weighted mean of the two lifetimes, each proportional to 1/(5/2), divided by the lifetime below threshold, proportional to 1/(3/2), equals 3/5. This mobility ratio does not depend on the positive densities nt and n2. -/
theorem flat_well_mobility_ratio_eq_three_fifths (n2 nt : ℝ) (hn2 : 0 < n2) (hnt : 0 < nt) :
    3 / 2 * ((nt + n2) / (5 / 2) + n2 / (5 / 2)) / (nt + 2 * n2) = 3 / 5 := by
  field_simp
  ring

/-- The variance of a cation site's In occupation, which deviates from its mean by 1 − x with probability x and by −x with probability 1 − x, equals x(1 − x). -/
theorem alloy_site_occupation_variance (x : ℝ) (hx : 0 < x) :
    x * (1 - x) ^ 2 + (1 - x) * x ^ 2 = x * (1 - x) := by
  ring

end DisorderScatteringAndMobilityAtThe
